import Mathlib

/-!
# Quadratic fit of etch rate against pressure: identities for I-optimal and D-optimal designs

Etch rate, assumed at most quadratic in pressure, is fitted by unweighted least squares to one reading from each of N wafers. Pressures are exact; reading errors are uncorrelated, with zero mean and common variance σ². The coded pressure x runs over [−1, 1]. Lm, L0, Lp are the quadratic basis polynomials, equal to 1 at x = −1, 0, 1 respectively and 0 at the other two points; qx is x²(1 − x²).

With fractions wa, wb, wc of the wafers at −1, 0, 1, the normalised prediction variance (N/σ² times the fitted rate's variance) is Lm²/wa + L0²/wb + Lp²/wc, with uniform average (2/15)(1/wa + 4/wb + 1/wc). dI is this variance at x for the I-optimal weights 1/4, 1/2, 1/4, which minimise the average; dD is that for the D-optimal weights, 1/3 each, which maximise the information matrix's determinant.
-/

open Real

namespace QuadraticFitOfEtchRateAgainst

/-- For positive weights, the sum (1 − 4wa)²/wa + (2 − 4wb)²/wb + (1 − 4wc)²/wc equals 1/wa + 4/wb + 1/wc − 32 + 16(wa + wb + wc). -/
theorem weight_sum_of_squares_expansion (wa wb wc : ℝ) (hwa : 0 < wa) (hwb : 0 < wb) (hwc : 0 < wc) :
    (1 - 4 * wa) ^ 2 / wa + (2 - 4 * wb) ^ 2 / wb + (1 - 4 * wc) ^ 2 / wc = 1 / wa + 4 / wb + 1 / wc - 32 + 16 * (wa + wb + wc) := by
  field_simp
  ring

/-- The squares of the three basis polynomials add up to 1 − (3/2)x²(1 − x²). -/
theorem basis_sum_of_squares (x L0 Lm Lp qx : ℝ) (eL0 : L0 = 1 - x ^ 2) (eLm : Lm = x * (x - 1) / 2)
    (eLp : Lp = x * (x + 1) / 2) (eqx : qx = x ^ 2 * (1 - x ^ 2)) :
    Lm ^ 2 + L0 ^ 2 + Lp ^ 2 = 1 - 3 / 2 * qx := by
  subst eqx eLp eLm eL0
  ring

/-- The centre basis polynomial times the sum of the two end basis polynomials equals x²(1 − x²). -/
theorem centre_basis_times_sum_of_end_bases (x L0 Lm Lp qx : ℝ) (eL0 : L0 = 1 - x ^ 2) (eLm : Lm = x * (x - 1) / 2)
    (eLp : Lp = x * (x + 1) / 2) (eqx : qx = x ^ 2 * (1 - x ^ 2)) :
    L0 * (Lm + Lp) = qx := by
  subst eqx eLp eLm eL0
  ring

/-- The product of the two end basis polynomials equals −x²(1 − x²)/4. -/
theorem product_of_end_bases (x Lm Lp qx : ℝ) (eLm : Lm = x * (x - 1) / 2) (eLp : Lp = x * (x + 1) / 2)
    (eqx : qx = x ^ 2 * (1 - x ^ 2)) :
    Lm * Lp = (-qx) / 4 := by
  subst eqx eLp eLm
  ring

/-- The normalised prediction variance 4Lm² + 2L0² + 4Lp², for weights 1/4, 1/2, 1/4 at −1, 0, 1, equals 2 − 2x² + 4x⁴. -/
theorem i_optimal_variance_polynomial (x L0 Lm Lp dI : ℝ) (eL0 : L0 = 1 - x ^ 2) (eLm : Lm = x * (x - 1) / 2)
    (eLp : Lp = x * (x + 1) / 2) (edI : dI = 4 * Lm ^ 2 + 2 * L0 ^ 2 + 4 * Lp ^ 2) :
    dI = 2 - 2 * x ^ 2 + 4 * x ^ 4 := by
  subst edI eLp eLm eL0
  ring

/-- The normalised prediction variance 3(Lm² + L0² + Lp²), for equal weights at −1, 0, 1, equals 3 − (9/2)x² + (9/2)x⁴. -/
theorem d_optimal_variance_polynomial (x L0 Lm Lp dD : ℝ) (eL0 : L0 = 1 - x ^ 2) (eLm : Lm = x * (x - 1) / 2)
    (eLp : Lp = x * (x + 1) / 2) (edD : dD = 3 * (Lm ^ 2 + L0 ^ 2 + Lp ^ 2)) :
    dD = 3 - 9 / 2 * x ^ 2 + 9 / 2 * x ^ 4 := by
  subst edD eLp eLm eL0
  ring

/-- At coded pressure x, the normalised prediction variance for equal weights minus that for weights 1/4, 1/2, 1/4 equals (x⁴ − 5x² + 2)/2. -/
theorem d_optimal_minus_i_optimal_variance (x L0 Lm Lp dD dI : ℝ) (eL0 : L0 = 1 - x ^ 2) (eLm : Lm = x * (x - 1) / 2)
    (eLp : Lp = x * (x + 1) / 2) (edD : dD = 3 * (Lm ^ 2 + L0 ^ 2 + Lp ^ 2))
    (edI : dI = 4 * Lm ^ 2 + 2 * L0 ^ 2 + 4 * Lp ^ 2) :
    dD - dI = (x ^ 4 - 5 * x ^ 2 + 2) / 2 := by
  subst edI edD eLp eLm eL0
  ring

end QuadraticFitOfEtchRateAgainst
